import Mathlib

/-!
# Surface free energy of a III–V compound slab

A slab of a III–V compound such as GaAs, with n3 group III atoms and n5 group V atoms, exchanges atoms with reservoirs. Its total surface free energy, summed over both faces, is its free energy Gs minus each number of atoms times the chemical potential of that element. The surface is in equilibrium with the bulk compound, so the two atomic chemical potentials add up to mub, the chemical potential per III–V pair; muv is that of a group V atom.

In every solid, a group III atom is taken to carry the same thermal free energy f3, and a group V atom the same f5. The static energies are es for the whole slab, ec per pair of the bulk compound and ev per atom of the condensed group V element. dm is muv minus its value in that condensed element.
-/

open Real

namespace SurfaceFreeEnergyOfAIii

/-- With the group III chemical potential written as mub − muv, the total surface free energy equals the slab free energy minus n3 times mub and minus the group V excess n5 − n3 times muv. -/
theorem surface_free_energy_in_terms_of_group_v_potential (Gs n3 n5 mub muv : ℝ) :
    Gs - n3 * (mub - muv) - n5 * muv = Gs - n3 * mub - (n5 - n3) * muv := by
  ring

/-- The thermal free energies f3 and f5 cancel from the total surface free energy. What remains is a combination of static energies minus the group V excess n5 − n3 times dm. -/
theorem thermal_terms_cancel_in_surface_free_energy (es ec ev f3 f5 n3 n5 dm : ℝ) :
    es + n3 * f3 + n5 * f5 - n3 * (ec + f3 + f5) - (n5 - n3) * (ev + f5 + dm) = es - n3 * ec - (n5 - n3) * ev - (n5 - n3) * dm := by
  ring

end SurfaceFreeEnergyOfAIii
